import Mathlib

/-!
# Excitation-error sweep in precession electron diffraction

A monochromatic electron beam of wavelength ls, tilted by the angle ps (radians), precesses round the zone axis of a perfect crystal plate. Wave vectors carry no factor 2π. The Ewald sphere cuts the zero reciprocal-lattice layer in a circle of radius Ra = sin(ps)/ls, and the first upstream layer in a circle of radius Rb.

At beam azimuth θ, a zero-layer reflection whose reciprocal-lattice vector has length gs has the excitation error −α − β cos θ, with curvature offset α = ls·gs²/2 and sweep amplitude β = gs·sin(ps). The ratio xs = gs/(2Ra) gives gs = 2·xs·sin(ps)/ls. For β > α, the geometric Lorentz factor is 1/√(β² − α²).

A first-layer point at distance rho from the zone axis has the excitation error −α₁ − β₁ cos θ, with α₁ = ls·(rho² − Rb² + Ra²)/2 and β₁ = ls·rho·Ra. These expressions are taken as premises.
-/

open Real

namespace ExcitationErrorSweepInPrecessionElectron

/-- For a zero-layer reflection, the squared sweep amplitude minus the squared curvature offset, β² − α², equals β²·(1 − (gs/(2Ra))²), where gs/(2Ra) is written as gs·ls/(2 sin(ps)). -/
theorem sweep_sq_sub_offset_sq_factorization (gs ls ps : ℝ) (hgs : 0 < gs) (hls : 0 < ls) (hps : 0 < ps) (hne : 2 * sin ps ≠ 0) :
    (gs * sin ps) ^ 2 - (ls * gs ^ 2 / 2) ^ 2 = (gs * sin ps) ^ 2 * (1 - (gs * ls / (2 * sin ps)) ^ 2) := by
  grind

/-- In terms of xs, the sweep amplitude minus the curvature offset of a zero-layer reflection, β − α, equals 2·xs·(1 − xs)·sin²(ps)/ls. -/
theorem sweep_sub_offset_in_reduced_radius (ls ps xs : ℝ) (hls : 0 < ls) (hps : 0 < ps) (hxs : 0 < xs) :
    2 * xs * sin ps / ls * sin ps - ls * (2 * xs * sin ps / ls) ^ 2 / 2 = 2 * xs * (1 - xs) * (sin ps) ^ 2 / ls := by
  field_simp

/-- In terms of xs, the difference β² − α² for a zero-layer reflection equals (2·xs·sin²(ps)/ls)²·(1 − xs²). -/
theorem sweep_sq_sub_offset_sq_in_reduced_radius (ls ps xs : ℝ) (hls : 0 < ls) (hps : 0 < ps) (hxs : 0 < xs) :
    (2 * xs * sin ps / ls * sin ps) ^ 2 - (ls * (2 * xs * sin ps / ls) ^ 2 / 2) ^ 2 = (2 * xs * (sin ps) ^ 2 / ls) ^ 2 * (1 - xs ^ 2) := by
  field_simp

/-- For a first-layer point, the squared sweep amplitude minus the squared offset, β₁² − α₁², factorises as (ls²/4)·((Rb + Ra)² − rho²)·(rho² − (Rb − Ra)²). -/
theorem first_layer_sweep_sq_sub_offset_sq_factorization (ls rho Ra Rb : ℝ) (hls : 0 < ls) (hrho : 0 < rho) (hRa : 0 < Ra) (hRb : 0 < Rb) :
    (ls * rho * Ra) ^ 2 - (ls * (rho ^ 2 - Rb ^ 2 + Ra ^ 2) / 2) ^ 2 = ls ^ 2 / 4 * ((Rb + Ra) ^ 2 - rho ^ 2) * (rho ^ 2 - (Rb - Ra) ^ 2) := by
  ring

end ExcitationErrorSweepInPrecessionElectron
